import Mathlib

/-!
# Etch selectivity of HfO₂ over silicon in a BCl₃ plasma

HfO₂ and silicon are etched side by side in a BCl₃ plasma by ions of a single energy E, at fixed ion flux and neutral supply. Above its threshold energy, each material is taken to etch at a rate linear in the square root of the ion energy: a1·(x − u1) for HfO₂ and a2·(x − u2) for silicon. Here x = √(E/E₀) with E₀ = 1 eV, and w = E/E₀, so that x = √w. The numbers u1 and u2 are the square roots of the threshold energies of HfO₂ and silicon, each divided by E₀. The coefficients a1 and a2 are the slopes of the two rates with respect to x; slopes and thresholds do not depend on E. The selectivity is the HfO₂ rate divided by the silicon rate.
-/

open Real

namespace EtchSelectivityOfHfoOverSilicon

/-- The selectivity equals the slope ratio a1/a2 times the sum of one and (u2 − u1)/(x − u2). -/
theorem selectivity_eq_slope_ratio_mul_one_add (a1 a2 u1 u2 x : ℝ) (ha1 : 0 < a1) (ha2 : 0 < a2) (hu1 : 0 < u1) (hu2 : 0 < u2)
    (hx : 0 < x) (hne : a2 * (x - u2) ≠ 0) (hne1 : x - u2 ≠ 0) :
    a1 * (x - u1) / (a2 * (x - u2)) = a1 / a2 * (1 + (u2 - u1) / (x - u2)) := by
  field_simp
  ring

/-- The derivative of the selectivity with respect to the reduced ion energy w is −(a1/a2)·(u2 − u1)/(2√w·(√w − u2)²). -/
theorem deriv_selectivity_wrt_reduced_energy (a1 a2 u1 u2 w : ℝ) (ha1 : 0 < a1) (ha2 : 0 < a2) (hu1 : 0 < u1) (hu2 : 0 < u2)
    (hw : 0 < w) (hne : a2 * (√w - u2) ≠ 0) (hne1 : 2 * √w * (√w - u2) ^ 2 ≠ 0) :
    deriv (fun w ↦ a1 * (√w - u1) / (a2 * (√w - u2))) w = (-a1) / a2 * (u2 - u1) / (2 * √w * (√w - u2) ^ 2) := by
  have hder : HasDerivAt (fun w ↦ a1 * (√w - u1) / (a2 * (√w - u2))) _ w :=
    ((((hasDerivAt_id' _).sqrt (by positivity)).sub_const u1).const_mul a1).fun_div ((((hasDerivAt_id' _).sqrt (by positivity)).sub_const u2).const_mul a2) hne
  rw [hder.deriv]
  field_simp
  ring

end EtchSelectivityOfHfoOverSilicon
